import Mathlib

/-!
# Excess Gibbs energy and activity coefficients in a HfO₂–ZrO₂ solid solution

HfO₂ (component A) and ZrO₂ (component B) form one homogeneous oxide phase, with Hf and Zr mixing on one cation sublattice. The excess Gibbs energy per mole of cations is modelled as x(1 − x)[wa(1 − x) + wb x]. Here x is the mole fraction of A, and wa and wb are energy parameters per mole of cations, independent of temperature and composition. The amounts of A and B in moles of cations are na and nb, so that x = na/(na + nb), and the total excess Gibbs energy is na nb (wa nb + wb na)/(na + nb)². Its derivative with respect to the amount of one component, at fixed temperature, pressure and amount of the other, is the partial molar excess Gibbs energy. This equals RT ln γ, where γ is the activity coefficient of that component relative to the pure component in the same crystal structure.
-/

open Real

namespace ExcessGibbsEnergyAndActivityCoefficients

/-- The part of the molar excess Gibbs energy that multiplies wa, x(1 − x)², has the slope (1 − x)(1 − 3x) with respect to the mole fraction x of HfO₂. -/
theorem slope_of_wa_term (x : ℝ) (hx : 0 < x) :
    deriv (fun x ↦ x * (1 - x) ^ 2) x = (1 - x) * (1 - 3 * x) := by
  have hder : HasDerivAt (fun x ↦ x * (1 - x) ^ 2) _ x :=
    (hasDerivAt_id' _).fun_mul (((hasDerivAt_id' _).const_sub 1).fun_pow 2)
  rw [hder.deriv]
  ring

/-- The part of the molar excess Gibbs energy that multiplies wb, x²(1 − x), has the slope x(2 − 3x) with respect to the mole fraction x of HfO₂. -/
theorem slope_of_wb_term (x : ℝ) (hx : 0 < x) :
    deriv (fun x ↦ x ^ 2 * (1 - x)) x = x * (2 - 3 * x) := by
  have hder : HasDerivAt (fun x ↦ x ^ 2 * (1 - x)) _ x :=
    ((hasDerivAt_id' _).fun_pow 2).fun_mul ((hasDerivAt_id' _).const_sub 1)
  rw [hder.deriv]
  ring

/-- The tangent to x(1 − x)² at the composition x, extended to pure HfO₂, has the height (1 − x)²(1 − 2x) there. This is the coefficient of wa in RT ln γ of HfO₂. -/
theorem tangent_intercept_of_wa_term (x : ℝ) (hx : 0 < x) :
    x * (1 - x) ^ 2 + (1 - x) * deriv (fun x ↦ x * (1 - x) ^ 2) x = (1 - x) ^ 2 * (1 - 2 * x) := by
  have hder : HasDerivAt (fun x ↦ x * (1 - x) ^ 2) _ x :=
    (hasDerivAt_id' _).fun_mul (((hasDerivAt_id' _).const_sub 1).fun_pow 2)
  rw [hder.deriv]
  ring

/-- The tangent to x²(1 − x) at the composition x, extended to pure HfO₂, has the height 2x(1 − x)² there. This is the coefficient of wb in RT ln γ of HfO₂. -/
theorem tangent_intercept_of_wb_term (x : ℝ) (hx : 0 < x) :
    x ^ 2 * (1 - x) + (1 - x) * deriv (fun x ↦ x ^ 2 * (1 - x)) x = 2 * x * (1 - x) ^ 2 := by
  have hder : HasDerivAt (fun x ↦ x ^ 2 * (1 - x)) _ x :=
    ((hasDerivAt_id' _).fun_pow 2).fun_mul ((hasDerivAt_id' _).const_sub 1)
  rw [hder.deriv]
  ring

end ExcessGibbsEnergyAndActivityCoefficients
